import Mathlib

/-!
# Transport Terms of the Boltzmann Equation for Valley Electrons

Electrons of charge −qq occupy a parabolic band valley and are described by the Boltzmann equation, here in one dimension along a principal axis. The wave number k is measured from the valley minimum, x is the position, hb the reduced Planck constant and mm the effective mass, so the velocity is hb·k/mm. The thermal energy th is Boltzmann's constant times temperature. Mx = exp(−hb²k²/(2·mm·th)) is the Maxwellian factor without normalization. nn is the electron density, gg its derivative with respect to x, and Ef the electric field; all three are taken as positive. Where a potential is given explicitly, it is the electrostatic potential cos x in suitable units, and the field is minus its derivative with respect to x.
-/

open Real

namespace TransportTermsOfTheBoltzmannEquation

/-- In the electrostatic potential cos x, the streaming and field terms of the Boltzmann equation cancel for the Boltzmann factor exp(−hb²k²/(2·mm·th))·exp(qq·cos x/th). -/
theorem boltzmann_factor_stationary_in_cosine_potential (k x hb mm qq th : ℝ) (hhb : 0 < hb) (hmm : 0 < mm) (hqq : 0 < qq) (hth : 0 < th) :
    hb * k / mm * deriv (fun x ↦ exp ((-hb ^ 2) * k ^ 2 / (2 * mm * th)) * exp (qq * cos x / th)) x = (-qq) / hb * deriv (fun x ↦ cos x) x * deriv (fun k ↦ exp ((-hb ^ 2) * k ^ 2 / (2 * mm * th)) * exp (qq * cos x / th)) k := by
  have hder1 : HasDerivAt (fun x ↦ exp ((-hb ^ 2) * k ^ 2 / (2 * mm * th)) * exp (qq * cos x / th)) _ x :=
    (((hasDerivAt_id' _).cos.const_mul qq).div_const th).exp.const_mul (exp ((-hb ^ 2) * k ^ 2 / (2 * mm * th)))
  have hder2 : HasDerivAt (fun x ↦ cos x) _ x :=
    (hasDerivAt_id' _).cos
  have hder3 : HasDerivAt (fun k ↦ exp ((-hb ^ 2) * k ^ 2 / (2 * mm * th)) * exp (qq * cos x / th)) _ k :=
    ((((hasDerivAt_id' _).fun_pow 2).const_mul (-hb ^ 2)).div_const (2 * mm * th)).exp.mul_const (exp (qq * cos x / th))
  rw [hder1.deriv, hder2.deriv, hder3.deriv]
  field_simp
  ring

/-- For a local Maxwellian distribution nn·Mx, the streaming and field terms of the Boltzmann equation add up to the velocity times Mx times the sum of the density gradient gg and the drift term qq·nn·Ef/th. -/
theorem transport_terms_of_local_maxwellian (k hb mm qq th nn gg Ef Mx : ℝ) (hhb : 0 < hb) (hmm : 0 < mm) (hqq : 0 < qq)
    (hth : 0 < th) (hnn : 0 < nn) (hgg : 0 < gg) (hEf : 0 < Ef)
    (eMx : Mx = exp ((-hb ^ 2) * k ^ 2 / (2 * mm * th))) :
    hb * k / mm * Mx * gg - qq * Ef / hb * nn * deriv (fun k ↦ exp ((-hb ^ 2) * k ^ 2 / (2 * mm * th))) k = hb * k / mm * Mx * (gg + qq * nn * Ef / th) := by
  subst eMx
  have hder : HasDerivAt (fun k ↦ exp ((-hb ^ 2) * k ^ 2 / (2 * mm * th))) _ k :=
    ((((hasDerivAt_id' _).fun_pow 2).const_mul (-hb ^ 2)).div_const (2 * mm * th)).exp
  rw [hder.deriv]
  field_simp
  ring

end TransportTermsOfTheBoltzmannEquation
